import Mathlib

/-!
# Longitudinal and lateral straggling of heavy ions under power-law nuclear scattering

A heavy ion slows to rest in an amorphous target by elastic binary collisions, without electronic stopping. The cross-section for energy transfer T at energy E is proportional to E^(−pw)·T^(−1−pw) dT, with 0<pw<1; k is the target-to-ion mass ratio. In one collision, t = sin²(Θ/2) for centre-of-mass angle Θ, th is the laboratory deflection, the ion keeps the energy fraction E′/E = 1−4kt/(1+k)², and uu = (E′/E)^(2·pw) is the factor multiplying its range. Ja, Jb and Jc are the integrals of 1−uu², 1−uu·cos(th) and 1−uu²·(1−(3/2)sin²(th)), with weight t^(−1−pw), over 0<t≤1. With stopping depth x, one lateral coordinate y and projected range Rp = ⟨x⟩, the moment equations give ⟨x²⟩+2⟨y²⟩ = 2Rp²·Jb/Ja and ⟨x²⟩−⟨y²⟩ = 2Rp²·Jb/Jc. For small k, Ja ≈ Jc ≈ 2Jb ≈ 16·pw·k/(1−pw). These relations are taken as given; the theorems are algebraic steps towards the depth and lateral variances.
-/

open Real

namespace LongitudinalAndLateralStragglingOfHeavy

/-- With cos²(th) = (1−2kt/(1+k))²/(E′/E) for the laboratory deflection, the squared sine 1−cos²(th) equals (2k/(1+k))²·t(1−t)/(E′/E). -/
theorem sin_sq_of_laboratory_deflection (t k : ℝ) (ht : 0 < t) (hk : 0 < k) (hne : 1 - 4 * k * t / (1 + k) ^ 2 ≠ 0) :
    1 - (1 - 2 * k * t / (1 + k)) ^ 2 / (1 - 4 * k * t / (1 + k) ^ 2) = (2 * k / (1 + k)) ^ 2 * t * (1 - t) / (1 - 4 * k * t / (1 + k) ^ 2) := by
  grind

/-- The relative variance along one lateral axis, ⟨y²⟩/Rp² = (2Jb/Ja − 2Jb/Jc)/3, equals 2Jb(Jc−Ja)/(3·Ja·Jc). -/
theorem lateral_variance_from_collision_integrals (Ja Jb Jc : ℝ) (hJa : 0 < Ja) (hJb : 0 < Jb) (hJc : 0 < Jc) :
    (2 * Jb / Ja - 2 * Jb / Jc) / 3 = 2 * Jb * (Jc - Ja) / (3 * Ja * Jc) := by
  field_simp

/-- The relative depth variance, ⟨x²⟩/Rp² − 1 = (2Jb/Ja + 4Jb/Jc)/3 − 1, equals (2Jb−Ja)/Ja minus twice the relative lateral variance 2Jb(Jc−Ja)/(3·Ja·Jc). -/
theorem depth_variance_from_collision_integrals (Ja Jb Jc : ℝ) (hJa : 0 < Ja) (hJb : 0 < Jb) (hJc : 0 < Jc) :
    (2 * Jb / Ja + 4 * Jb / Jc) / 3 - 1 = (2 * Jb - Ja) / Ja - 4 * Jb * (Jc - Ja) / (3 * Ja * Jc) := by
  field_simp
  ring

/-- Apart from its weight, the integrand of 2Jb−Ja is the sum of an energy-loss term (1−uu)² and a deflection term 2·uu·(1−cos(th)). -/
theorem integrand_splits_into_energy_loss_and_deflection_terms (th uu : ℝ) (hth : 0 < th) (huu : 0 < uu) :
    2 * (1 - uu * cos th) - (1 - uu ^ 2) = (1 - uu) ^ 2 + 2 * uu * (1 - cos th) := by
  ring

/-- Inserting the small-k expressions 6k²/((1−pw)(2−pw)) for Jc−Ja and 16·pw·k/(1−pw) for Ja into (Jc−Ja)/(3Ja), the leading-order form of the relative lateral variance, gives k/(8·pw·(2−pw)). -/
theorem leading_order_lateral_variance_simplifies (k pw : ℝ) (hk : 0 < k) (hpw : 0 < pw) (hne : 3 * 16 * pw * k / (1 - pw) ≠ 0)
    (hne1 : (1 - pw) * (2 - pw) ≠ 0) (hne2 : 1 - pw ≠ 0) (hne3 : 8 * pw * (2 - pw) ≠ 0) :
    6 * k ^ 2 / ((1 - pw) * (2 - pw)) / (3 * 16 * pw * k / (1 - pw)) = k / (8 * pw * (2 - pw)) := by
  field_simp
  ring

/-- The leading-order relative lateral variance k/(8·pw·(2−pw)), divided by the leading-order relative depth variance 4k·pw·(1−pw)/(2−pw), equals 1/(32·pw²·(1−pw)), which is independent of the mass ratio. -/
theorem ratio_of_leading_order_lateral_to_depth_variance (k pw : ℝ) (hk : 0 < k) (hpw : 0 < pw) (hne : 4 * k * pw * (1 - pw) / (2 - pw) ≠ 0)
    (hne1 : 8 * pw * (2 - pw) ≠ 0) (hne2 : 2 - pw ≠ 0) (hne3 : 32 * pw ^ 2 * (1 - pw) ≠ 0) :
    k / (8 * pw * (2 - pw)) / (4 * k * pw * (1 - pw) / (2 - pw)) = 1 / (32 * pw ^ 2 * (1 - pw)) := by
  field_simp
  ring

end LongitudinalAndLateralStragglingOfHeavy
